import Mathlib

/-!
# Heat balance of a radiating, current-carrying wire between cold clamps

A straight wire of radius rs carries a steady current in vacuum between cold clamps. Its thermal conductivity ks, resistivity rh and grey emissivity es are constant; sg is the Stefan–Boltzmann constant. The absolute temperature Tx, taken as uniform over each cross-section, depends on the distance x from a clamp. Joule heating is balanced by conduction and radiation to black surroundings; at the plateau temperature Ta, radiation alone balances it. Tz is the surroundings' temperature in the heat balance, but the clamp temperature in the flux factor.

With s = Tx/Ta, decay length λ = √(ks·rs/(8·es·sg·Ta³)) and ξ = x/λ, the balance reads d²s/dξ² = (s⁴ − 1)/4. For a semi-infinite wire, (ds/dξ)² = (s⁵ − 5s + 4)/10 and ds/dξ = (1 − s)·gs, where gs = √((s³ + 2s² + 3s + 4)/10). All variables in the theorems are positive.
-/

open Real

namespace HeatBalanceOfARadiatingCurrent

/-- With the squared current written as 2π²·rs³·es·sg·(Ta⁴ − Tz⁴)/rh, net radiation minus Joule heating per unit volume equals 2·es·sg·(Tx⁴ − Ta⁴)/rs. The resistivity and the temperature Tz of the surroundings cancel. -/
theorem net_heat_loss_in_terms_of_plateau_temperature (es sg rs Ta Tx Tz rh : ℝ) (hes : 0 < es) (hsg : 0 < sg) (hrs : 0 < rs) (hTa : 0 < Ta)
    (hTx : 0 < Tx) (hTz : 0 < Tz) (hrh : 0 < rh) :
    (2 * π * rs * es * sg * (Tx ^ 4 - Tz ^ 4) - 2 * π ^ 2 * rs ^ 3 * es * sg * (Ta ^ 4 - Tz ^ 4) / rh * rh / (π * rs ^ 2)) / (π * rs ^ 2) = 2 * es * sg * (Tx ^ 4 - Ta ^ 4) / rs := by
  field_simp
  ring

/-- The net heat loss per unit volume at the temperature s·Ta, divided by ks and multiplied by λ²/Ta, equals (s⁴ − 1)/4. -/
theorem scaled_net_heat_loss_eq_quartic (s ks es sg rs Ta : ℝ) (hs : 0 < s) (hks : 0 < ks) (hes : 0 < es) (hsg : 0 < sg)
    (hrs : 0 < rs) (hTa : 0 < Ta) :
    ks * rs / (8 * es * sg * Ta ^ 3) / Ta * 2 * es * sg * ((s * Ta) ^ 4 - Ta ^ 4) / (rs * ks) = (s ^ 4 - 1) / 4 := by
  field_simp
  ring

/-- The expression es·sg·rs·Ta⁴/(2·ks), which bounds the excess of the axis temperature over the surface temperature on the plateau when radial variation is allowed, equals Ta·rs²/(16λ²). -/
theorem axis_excess_bound_in_terms_of_decay_length (ks es sg rs Ta : ℝ) (hks : 0 < ks) (hes : 0 < es) (hsg : 0 < sg) (hrs : 0 < rs)
    (hTa : 0 < Ta) :
    es * sg * rs * Ta ^ 4 / (2 * ks) = Ta * rs ^ 2 / (16 * ks * rs / (8 * es * sg * Ta ^ 3)) := by
  field_simp
  ring

/-- The polynomial s⁵ − 5s + 4 in the first integral of the heat balance factors as (1 − s)²·(s³ + 2s² + 3s + 4). -/
theorem first_integral_polynomial_factorization (s : ℝ) (hs : 0 < s) :
    s ^ 5 - 5 * s + 4 = (1 - s) ^ 2 * (s ^ 3 + 2 * s ^ 2 + 3 * s + 4) := by
  ring

/-- The factor gs in the slope of the scaled temperature profile satisfies 10·(1 − gs²) = (1 − s)·(s² + 3s + 6). -/
theorem one_sub_slope_factor_sq_factorization (s gs : ℝ) (hs : 0 < s) (egs : gs = √((s ^ 3 + 2 * s ^ 2 + 3 * s + 4) / 10)) :
    10 * (1 - gs ^ 2) = (1 - s) * (s ^ 2 + 3 * s + 6) := by
  subst egs
  rw [Real.sq_sqrt (by positivity)]
  ring

/-- The factor 4·Ta⁵/5 − Ta⁴·Tz + Tz⁵/5 in the squared heat flux from a semi-infinite wire into its clamp has the derivative Tz⁴ − Ta⁴ with respect to the clamp temperature Tz, at fixed Ta. -/
theorem flux_factor_deriv_wrt_clamp_temperature (Ta Tz : ℝ) (hTa : 0 < Ta) (hTz : 0 < Tz) :
    deriv (fun Tz ↦ 4 * Ta ^ 5 / 5 - Ta ^ 4 * Tz + Tz ^ 5 / 5) Tz = Tz ^ 4 - Ta ^ 4 := by
  have hder : HasDerivAt (fun Tz ↦ 4 * Ta ^ 5 / 5 - Ta ^ 4 * Tz + Tz ^ 5 / 5) _ Tz :=
    (((hasDerivAt_id' _).const_mul (Ta ^ 4)).const_sub (4 * Ta ^ 5 / 5)).fun_add (((hasDerivAt_id' _).fun_pow 5).div_const 5)
  rw [hder.deriv]
  ring

end HeatBalanceOfARadiatingCurrent
